import Mathlib

/-!
# Elastic energy of a strained Cr₂O₃ film and the frost point of the reducing gas

Moist hydrogen reduces a linearly elastic Cr₂O₃ film bonded to metal, threefold axis normal. k11, k12, k13, k33, k44, k14 are its stiffnesses (assumed positive); s1, s3 in-plane and axial strains; s4, s5, s6 engineering shears; ep the equibiaxial in-plane strain.

A plate of thickness 2·Hs carries films of thickness hf on both faces. Yf, Ys are film and plate biaxial moduli, x film strain, m film minus plate strain.

For oxide leaving through closed boundaries normal to the surface, nn, ni are current and initial amounts (moles of O₂), Vo unstressed volume per mole O₂, q one plus initial strain, eroute current strain.

In the ideal gas, y is the H₂O/H₂ pressure ratio, Tdq the frost point, Rq the gas constant, Lq ice's constant molar sublimation enthalpy, Tq the ice curve's upper end temperature, pq total pressure over saturation pressure at Tq.
-/

open Real

namespace ElasticEnergyOfAStrainedCr

/-- With both in-plane strains equal to ep and no in-plane shear, the derivative of the elastic energy density with respect to s3, the stress normal to the film, is 2·k13·ep + k33·s3. -/
theorem normal_stress_of_biaxially_strained_film (k11 k12 k13 k33 k44 k14 s3 s4 s5 ep : ℝ) (hk11 : 0 < k11) (hk12 : 0 < k12)
    (hk13 : 0 < k13) (hk33 : 0 < k33) (hk44 : 0 < k44) (hk14 : 0 < k14) :
    deriv (fun s3 ↦ k11 * (ep ^ 2 + ep ^ 2) / 2 + k12 * ep * ep + k13 * (ep + ep) * s3 + k33 * s3 ^ 2 / 2 + k44 * (s4 ^ 2 + s5 ^ 2) / 2 + (k11 - k12) * 0 ^ 2 / 4 + k14 * ((ep - ep) * s4 + s5 * 0)) s3 = 2 * k13 * ep + k33 * s3 := by
  have hder : HasDerivAt (fun s3 ↦ k11 * (ep ^ 2 + ep ^ 2) / 2 + k12 * ep * ep + k13 * (ep + ep) * s3 + k33 * s3 ^ 2 / 2 + k44 * (s4 ^ 2 + s5 ^ 2) / 2 + (k11 - k12) * 0 ^ 2 / 4 + k14 * ((ep - ep) * s4 + s5 * 0)) _ s3 :=
    ((((((hasDerivAt_id' _).const_mul (k13 * (ep + ep))).const_add (k11 * (ep ^ 2 + ep ^ 2) / 2 + k12 * ep * ep)).fun_add ((((hasDerivAt_id' _).fun_pow 2).const_mul k33).div_const 2)).add_const (k44 * (s4 ^ 2 + s5 ^ 2) / 2)).add_const ((k11 - k12) * 0 ^ 2 / 4)).add_const (k14 * ((ep - ep) * s4 + s5 * 0))
  rw [hder.deriv]
  ring

/-- With both in-plane strains equal to ep, no shears and the axial strain −2·k13·ep/k33, the elastic energy density is the biaxial modulus k11 + k12 − 2·k13²/k33 times ep². -/
theorem energy_density_eq_biaxial_modulus_mul_strain_sq (k11 k12 k13 k33 k44 k14 ep : ℝ) (hk11 : 0 < k11) (hk12 : 0 < k12) (hk13 : 0 < k13)
    (hk33 : 0 < k33) (hk44 : 0 < k44) (hk14 : 0 < k14) :
    k11 * (ep ^ 2 + ep ^ 2) / 2 + k12 * ep * ep + k13 * (ep + ep) * ((-2) * k13 * ep / k33) + k33 * ((-2) * k13 * ep / k33) ^ 2 / 2 + k44 * (0 ^ 2 + 0 ^ 2) / 2 + (k11 - k12) * 0 ^ 2 / 4 + k14 * ((ep - ep) * 0 + 0 * 0) = (k11 + k12 - 2 * k13 ^ 2 / k33) * ep ^ 2 := by
  field_simp
  ring

/-- With the other in-plane strain held at ep, the axial strain held at −2·k13·ep/k33 and s4 = 0, the derivative of the elastic energy density with respect to s1 at s1 = ep, the in-plane stress, is (k11 + k12 − 2·k13²/k33)·ep. -/
theorem in_plane_stress_eq_biaxial_modulus_mul_strain (k11 k12 k13 k33 k44 k14 s5 s6 ep : ℝ) (hk11 : 0 < k11) (hk12 : 0 < k12) (hk13 : 0 < k13)
    (hk33 : 0 < k33) (hk44 : 0 < k44) (hk14 : 0 < k14) :
    deriv (fun s1 ↦ k11 * (s1 ^ 2 + ep ^ 2) / 2 + k12 * s1 * ep + k13 * (s1 + ep) * ((-2) * k13 * ep / k33) + k33 * ((-2) * k13 * ep / k33) ^ 2 / 2 + k44 * (0 ^ 2 + s5 ^ 2) / 2 + (k11 - k12) * s6 ^ 2 / 4 + k14 * ((s1 - ep) * 0 + s5 * s6)) ep = (k11 + k12 - 2 * k13 ^ 2 / k33) * ep := by
  have hder : HasDerivAt (fun s1 ↦ k11 * (s1 ^ 2 + ep ^ 2) / 2 + k12 * s1 * ep + k13 * (s1 + ep) * ((-2) * k13 * ep / k33) + k33 * ((-2) * k13 * ep / k33) ^ 2 / 2 + k44 * (0 ^ 2 + s5 ^ 2) / 2 + (k11 - k12) * s6 ^ 2 / 4 + k14 * ((s1 - ep) * 0 + s5 * s6)) _ ep :=
    ((((((((((hasDerivAt_id' _).fun_pow 2).add_const (ep ^ 2)).const_mul k11).div_const 2).fun_add (((hasDerivAt_id' _).const_mul k12).mul_const ep)).fun_add ((((hasDerivAt_id' _).add_const ep).const_mul k13).mul_const ((-2) * k13 * ep / k33))).add_const (k33 * ((-2) * k13 * ep / k33) ^ 2 / 2)).add_const (k44 * (0 ^ 2 + s5 ^ 2) / 2)).add_const ((k11 - k12) * s6 ^ 2 / 4)).fun_add (((((hasDerivAt_id' _).sub_const ep).mul_const 0).add_const (s5 * s6)).const_mul k14)
  rw [hder.deriv]
  ring

/-- For a positive mismatch m, let kap = Yf·hf/(Ys·Hs). At the film strain xeq = m/(1 + kap), the derivatives with respect to x of the film energy Yf·hf·x² and the plate energy Ys·Hs·(x − m)², both per unit area of one face, are equal and opposite. -/
theorem film_and_plate_energy_derivatives_cancel (Yf Ys hf Hs m kap xeq : ℝ) (hYf : 0 < Yf) (hYs : 0 < Ys) (hhf : 0 < hf) (hHs : 0 < Hs)
    (hm : 0 < m) (ekap : kap = Yf * hf / (Ys * Hs)) (exeq : xeq = m / (1 + kap)) :
    deriv (fun x ↦ Yf * hf * x ^ 2) xeq = -deriv (fun x ↦ Ys * Hs * (x - m) ^ 2) xeq := by
  subst exeq ekap
  have hder1 : HasDerivAt (fun x ↦ Yf * hf * x ^ 2) _ (m / (1 + Yf * hf / (Ys * Hs))) :=
    ((hasDerivAt_id' _).fun_pow 2).const_mul (Yf * hf)
  have hder2 : HasDerivAt (fun x ↦ Ys * Hs * (x - m) ^ 2) _ (m / (1 + Yf * hf / (Ys * Hs))) :=
    (((hasDerivAt_id' _).sub_const m).fun_pow 2).const_mul (Ys * Hs)
  rw [hder1.deriv, hder2.deriv]
  field_simp
  ring

/-- For a positive mismatch m and kap = Yf·hf/(Ys·Hs), the elastic energy Umin of film and plate per unit area of one face, taken at the film strain xeq = m/(1 + kap), equals Yf·hf·m²/(1 + kap). -/
theorem coated_plate_energy_at_equilibrium_strain (Yf Ys hf Hs m kap xeq Umin : ℝ) (hYf : 0 < Yf) (hYs : 0 < Ys) (hhf : 0 < hf)
    (hHs : 0 < Hs) (hm : 0 < m) (ekap : kap = Yf * hf / (Ys * Hs))
    (exeq : xeq = m / (1 + kap)) (eUmin : Umin = Yf * hf * xeq ^ 2 + Ys * Hs * (xeq - m) ^ 2) :
    Umin = Yf * hf * m ^ 2 / (1 + kap) := by
  subst eUmin exeq ekap
  field_simp
  ring

/-- When oxide leaves through the boundaries, so that the strain follows eroute = q·√(ni/nn) − 1, the derivative of the elastic energy nn·Vo·Yf·eroute² with respect to nn is −Vo times the in-plane stress Yf·eroute. -/
theorem boundary_route_excess_potential_eq_neg_volume_mul_stress (Yf Vo nn ni q eroute : ℝ) (hYf : 0 < Yf) (hVo : 0 < Vo) (hnn : 0 < nn) (hni : 0 < ni)
    (hq : 0 < q) (eeroute : eroute = q * √(ni / nn) - 1) :
    deriv (fun nn ↦ nn * Vo * Yf * (q * √(ni / nn) - 1) ^ 2) nn = (-Vo) * Yf * eroute := by
  subst eeroute
  have hder : HasDerivAt (fun nn ↦ nn * Vo * Yf * (q * √(ni / nn) - 1) ^ 2) _ nn :=
    (((hasDerivAt_id' _).mul_const Vo).mul_const Yf).fun_mul ((((((hasDerivAt_const _ ni).fun_div (hasDerivAt_id' _) (by positivity)).sqrt (by positivity)).const_mul q).sub_const 1).fun_pow 2)
  rw [hder.deriv]
  grind

/-- With all three normal strains equal to ep and no shears, the elastic energy density is (k11 + k12 + 2·k13 + k33/2)·ep². -/
theorem energy_density_of_uniform_dilation (k11 k12 k13 k33 k44 k14 ep : ℝ) (hk11 : 0 < k11) (hk12 : 0 < k12) (hk13 : 0 < k13)
    (hk33 : 0 < k33) (hk44 : 0 < k44) (hk14 : 0 < k14) :
    k11 * (ep ^ 2 + ep ^ 2) / 2 + k12 * ep * ep + k13 * (ep + ep) * ep + k33 * ep ^ 2 / 2 + k44 * (0 ^ 2 + 0 ^ 2) / 2 + (k11 - k12) * 0 ^ 2 / 4 + k14 * ((ep - ep) * 0 + 0 * 0) = (k11 + k12 + 2 * k13 + k33 / 2) * ep ^ 2 := by
  ring

/-- For the frost point given by 1/Tdq = 1/Tq − (Rq/Lq)·ln(pq·y/(1 + y)), with this expression nonzero, y times the derivative of Tdq with respect to y equals Rq·Tdq²/(Lq·(1 + y)). -/
theorem frost_point_derivative_wrt_log_pressure_ratio (y Lq Rq Tq pq Tdq : ℝ) (hy : 0 < y) (hLq : 0 < Lq) (hRq : 0 < Rq) (hTq : 0 < Tq)
    (hpq : 0 < pq) (hne : 1 / Tq - Rq / Lq * log (pq * y / (1 + y)) ≠ 0)
    (eTdq : Tdq = 1 / (1 / Tq - Rq / Lq * log (pq * y / (1 + y)))) :
    y * deriv (fun y ↦ 1 / (1 / Tq - Rq / Lq * log (pq * y / (1 + y)))) y = Rq * Tdq ^ 2 / (Lq * (1 + y)) := by
  subst eTdq
  have hder : HasDerivAt (fun y ↦ 1 / (1 / Tq - Rq / Lq * log (pq * y / (1 + y)))) _ y :=
    (hasDerivAt_const _ 1).fun_div ((((((hasDerivAt_id' _).const_mul pq).fun_div ((hasDerivAt_id' _).const_add 1) (by positivity)).log (by positivity)).const_mul (Rq / Lq)).const_sub (1 / Tq)) hne
  rw [hder.deriv]
  field_simp
  ring

end ElasticEnergyOfAStrainedCr
